# An element a of a unital ring has a group inverse exactly when a = a²x = ya² for some x and y

Let a be an element of a ring with unit, not necessarily commutative. There is an element b with

aba = a, bab = b, ab = ba

if and only if there are elements x and y with

a = a²x and a = ya².

The element b is then unique, and ab is idempotent. It is called the group inverse of a. When a is H − E, with H a finite Hermitian Hamiltonian matrix and E one of its eigenvalues, b exists and is the reduced resolvent S: it inverts H − E away from the level and vanishes on the level itself. The complementary idempotent P = 1 − ab is the projector onto the level.

## Solving response equations with a singular H − E

The first-order correction to an eigenstate solves a linear system whose matrix H − E is singular. For a perturbation V and a level with projector P, the system is

(H − E)X = −(1 − P)VP, with PX = 0.

The second condition is intermediate normalisation: the correction X has no component in the unperturbed level. For a single non-degenerate state, X applied to that state is its first-order correction. For a degenerate level, X gives the part of the correction that leaves the level.

A linear-response code can avoid the singular matrix by adding the projector and solving with H − E + P, which is invertible under the conditions below. If u is the inverse of that matrix, then

S = u − P and X = −SVP.

For a finite Hermitian matrix and a fixed V, S can be written as a sum over the eigenstates outside the level, or applied by solving the linear system without that sum. In self-consistent response methods V also contains a part that depends on the correction, which is not treated here. The theorems do not use Hermiticity, so P may be an oblique projector, as for a non-Hermitian effective Hamiltonian.

## From the two factorisations to the inverse

Suppose first that b is a group inverse of a. Commutation turns aba = a into both factorisations:

a = a(ba) = a(ab) = a²b

a = (ab)a = (ba)a = ba²

So x = y = b works. Conversely, let a = a²x = ya². Inserting each factorisation into the other gives

ya = y(a²x) = (ya²)x = ax,

and therefore

axa = (ya)a = ya² = a.

Set b = yax. Its products with a are

ab = a(ya)x = a(ax)x = (a²x)x = ax

ba = y(axa) = ya = ax

Hence ab = ba, and aba = axa = a. The remaining relation is

bab = (ax)(yax) = ax(ya)x = ax(ax)x = (axa)xx = axx = yax = b.

The product ab is idempotent because (ab)(ab) = (aba)b = ab.

For uniqueness, let b and c both be group inverses of a. They define the same idempotent:

ab = (aca)b = (ac)(ab) = (ca)(ba) = c(aba) = ca = ac.

It follows that

b = bab = (ab)b = (ac)b = c(ab) = c(ac) = c.

## Symmetries, the shifted inverse and the first-order correction

Now let x be any element with xa = ax, for instance a symmetry operation of the Hamiltonian, and write e = ab. Then

ex = bax = bxa = bx(aba) = (bxa)(ba) = (bax)(ab) = exe

xe = xab = axb = (aba)xb = ab(xa)b = exe

so ex = xe. This gives

xb = x(bab) = xeb = exb = baxb = bxab = bxe = bex = (bab)x = bx.

The reduced resolvent therefore commutes with everything that commutes with H − E, and it respects the same symmetry blocks.

Next, let P² = P and aP = Pa = 0, and let u be a two-sided inverse of a + P. Multiplying (a + P)u = 1 by P from the left gives Pu = P; multiplying u(a + P) = 1 by P from the right gives uP = P. Consequently

a(u − P) = au = 1 − Pu = 1 − P

(u − P)a = ua = 1 − uP = 1 − P

The two products agree. Moreover,

a(u − P)a = (1 − P)a = a

(u − P)a(u − P) = (1 − P)(u − P) = u − P − Pu + P = u − P

so u − P is the group inverse of a.

In the other direction, start from a group inverse b and put p = 1 − ab. Then p² = p, and ap, pa, bp and pb all vanish. Expanding the products gives

(a + p)(b + p) = ab + p = 1

(b + p)(a + p) = ba + p = 1

Finally, let S be the group inverse of a and let aS = 1 − P. If X satisfies the first-order equation and PX = 0, then

X = (1 − P)X = aSX = SaX = −S(1 − P)VP = −SaSVP = −SVP.

Conversely, X = −SVP gives aX = −(1 − P)VP. It also satisfies PX = 0, because PS = S − aSS = S − SaS = 0.

## One level, and the first obstruction at size two

For a 1 × 1 matrix a over a field there are two cases. If a ≠ 0, then b = 1/a and P = 0. If a = 0, then b = 0 and P = 1: the level fills the whole space, and the first-order correction X is zero.

A group inverse can fail to exist from size two on. If a² = 0 and a has a group inverse b, then a = a²b = 0. The nonzero Jordan block with rows (0, 1) and (0, 0) squares to zero, so it has none. Physically, this is a defective eigenvalue, where two eigenvectors of a non-Hermitian matrix have merged.

## The Lean file

```lean
import Mathlib

namespace GroupInverseReducedResolvent

variable {R : Type*} [Ring R]

/-- `b` is a group inverse of `a`: each is an inner inverse of the other, and they commute. -/
structure IsGroupInverse (a b : R) : Prop where
  inner : a * b * a = a
  outer : b * a * b = b
  comm : a * b = b * a

/-- The product of an element and its group inverse is idempotent. -/
theorem product_idempotent {a b : R} (h : IsGroupInverse a b) :
    (a * b) * (a * b) = a * b := by
  linear_combination (norm := noncomm_ring) h.inner * b

/-- An element has at most one group inverse. -/
theorem groupInverse_unique {a b c : R} (hb : IsGroupInverse a b)
    (hc : IsGroupInverse a c) : b = c := by
  -- both inverses define the same idempotent
  have e : a * b = a * c := by
    calc a * b = (a * c * a) * b := by rw [hc.inner]
      _ = c * a * (a * b) := by
        linear_combination (norm := noncomm_ring) hc.comm * a * b
      _ = c * (a * b * a) := by
        linear_combination (norm := noncomm_ring) c * a * hb.comm
      _ = a * c := by rw [hb.inner, hc.comm]
  calc b = b * a * b := hb.outer.symm
    _ = a * c * c := by 
                        linear_combination (norm := noncomm_ring)
                          e * b - hb.comm * b + hc.comm * b + c * e - hc.comm * c
    _ = c * a * c := by rw [hc.comm]
    _ = c := hc.outer

/-- An element has a group inverse exactly when it factors through its own square
both from the left and from the right. -/
theorem exists_groupInverse_iff (a : R) :
    (∃ b, IsGroupInverse a b) ↔ (∃ x, a = a ^ 2 * x) ∧ (∃ y, a = y * a ^ 2) := by
  constructor
  · rintro ⟨b, h⟩
    refine ⟨⟨b, ?_⟩, ⟨b, ?_⟩⟩
    · linear_combination (norm := noncomm_ring) -h.inner - a * h.comm
    · linear_combination (norm := noncomm_ring) -h.inner + h.comm * a
  · rintro ⟨⟨x, hx⟩, ⟨y, hy⟩⟩
    -- the left and right factors satisfy `y a = a x`
    have hxy : y * a = a * x := by
      linear_combination (norm := noncomm_ring) y * hx - hy * x
    have haxa : a * x * a = a := by
      linear_combination (norm := noncomm_ring) -(hxy * a) - hy
    have hab : a * (y * a * x) = a * x := by
      linear_combination (norm := noncomm_ring) a * hxy * x - hx * x
    have hba : y * a * x * a = a * x := by
      linear_combination (norm := noncomm_ring) y * haxa + hxy
    refine ⟨y * a * x, ⟨?_, ?_, ?_⟩⟩
    · rw [hab, haxa]
    · rw [hba]
      linear_combination (norm := noncomm_ring) a * x * hxy * x + haxa * x * x - hxy * x
    · rw [hab, hba]

/-- Every element that commutes with `a` commutes with the group inverse of `a`. -/
theorem symmetry_inherited {a b x : R} (h : IsGroupInverse a b) (hx : x * a = a * x) :
    x * b = b * x := by
  -- first, `x` commutes with the idempotent `a b`
  have h1 : a * b * x = a * b * x * (a * b) := by
    calc a * b * x = b * x * a := by
          linear_combination (norm := noncomm_ring) h.comm * x - b * hx
      _ = b * x * (a * b * a) := by rw [h.inner]
      _ = b * x * a * (a * b) := by
          linear_combination (norm := noncomm_ring) -(b * x * a * h.comm)
      _ = a * b * x * (a * b) := by
          linear_combination (norm := noncomm_ring)
            -(h.comm * x * (a * b)) + b * hx * (a * b)
  have h2 : x * (a * b) = a * b * x * (a * b) := by
    linear_combination (norm := noncomm_ring) hx * b - h.inner * x * b - a * b * hx * b
  have he : a * b * x = x * (a * b) := h1.trans h2.symm
  calc x * b = x * (b * a * b) := by rw [h.outer]
    _ = x * (a * b) * b := by
        linear_combination (norm := noncomm_ring) -(x * h.comm * b)
    _ = a * b * x * b := by rw [he]
    _ = b * (x * (a * b)) := by
        linear_combination (norm := noncomm_ring) h.comm * x * b - b * hx * b
    _ = b * (a * b * x) := by rw [he]
    _ = b * x := by linear_combination (norm := noncomm_ring) h.outer * x

/-- If `P` is a projector annihilated by `a = H - E` on both sides and `a + P` has the
inverse `u`, then `u - P` is the group inverse of `a`, and `a (u - P) = 1 - P`. -/
theorem reducedResolvent {a P u : R} (hP : P * P = P) (haP : a * P = 0)
    (hPa : P * a = 0) (h1 : (a + P) * u = 1) (h2 : u * (a + P) = 1) :
    IsGroupInverse a (u - P) ∧ a * (u - P) = 1 - P := by
  -- multiplying `P` by `u` on either side gives `P` again
  have hPu : P * u = P := by
    linear_combination (norm := noncomm_ring) P * h1 - hPa * u - hP * u
  have huP : u * P = P := by
    linear_combination (norm := noncomm_ring) h2 * P - u * haP - u * hP
  have hl : a * (u - P) = 1 - P := by
    linear_combination (norm := noncomm_ring) h1 - hPu - haP
  have hr : (u - P) * a = 1 - P := by
    linear_combination (norm := noncomm_ring) h2 - huP - hPa
  refine ⟨⟨?_, ?_, hl.trans hr.symm⟩, hl⟩
  · rw [hl, sub_mul, one_mul, hPa, sub_zero]
  · rw [hr]
    linear_combination (norm := noncomm_ring) hP - hPu

/-- Adding the complementary projector `1 - a b` to `a` and to its group inverse `b`
gives two elements that are inverse to each other. -/
theorem shifted_inverse {a b : R} (h : IsGroupInverse a b) :
    (a + (1 - a * b)) * (b + (1 - a * b)) = 1 ∧
      (b + (1 - a * b)) * (a + (1 - a * b)) = 1 := by
  constructor
  · linear_combination (norm := noncomm_ring)
      h.inner * b - h.inner - a * h.comm - h.outer - h.comm * b
  · linear_combination (norm := noncomm_ring) h.inner * b - h.inner - h.outer - h.comm

/-- For a perturbation `V`, the first-order equation `a X = -(1 - P) V P` with the
normalisation `P X = 0` has exactly one solution, `X = -S V P`. -/
theorem firstOrder_iff {a S P : R} (h : IsGroupInverse a S) (hP : a * S = 1 - P)
    (V X : R) :
    (a * X = -((1 - P) * V * P) ∧ P * X = 0) ↔ X = -(S * V * P) := by
  constructor
  · rintro ⟨h1, h0⟩
    linear_combination (norm := noncomm_ring)
      h0 - hP * X + h.comm * X + S * h1 + S * hP * V * P - h.outer * V * P
  · rintro rfl
    constructor
    · linear_combination (norm := noncomm_ring) -(hP * V * P)
    · linear_combination (norm := noncomm_ring)
        -(hP * S * V * P) + h.comm * S * V * P + h.outer * V * P

/-- An element with square zero that has a group inverse is zero. -/
theorem eq_zero_of_sq_eq_zero {a b : R} (h : IsGroupInverse a b) (h2 : a ^ 2 = 0) :
    a = 0 := by
  linear_combination (norm := noncomm_ring) h2 * b - h.inner - a * h.comm

/-- The two-dimensional nilpotent Jordan block has no group inverse. -/
theorem jordanBlock_no_groupInverse :
    ¬ ∃ b, IsGroupInverse (!![0, 1; 0, 0] : Matrix (Fin 2) (Fin 2) ℂ) b := by
  rintro ⟨b, h⟩
  have h0 := eq_zero_of_sq_eq_zero h (by
    rw [pow_two]
    ext i j
    fin_cases i <;> fin_cases j <;> simp [Matrix.mul_apply, Fin.sum_univ_succ])
  have h01 := congrFun (congrFun h0 0) 1
  simp at h01

/-- A non-symmetric two-level matrix, playing the role of `H - E`. -/
def modelA : Matrix (Fin 2) (Fin 2) ℚ := !![0, 1; 0, 2]

/-- An oblique projector for the two-level model. -/
def modelP : Matrix (Fin 2) (Fin 2) ℚ := !![1, -1/2; 0, 0]

/-- The inverse of `modelA + modelP`. -/
def modelU : Matrix (Fin 2) (Fin 2) ℚ := !![1, -1/4; 0, 1/2]

/-- The two-level model satisfies all the relations required of `a`, `P` and `u` in
`reducedResolvent`, and `modelU - modelP` is a group inverse of `modelA`. -/
theorem reducedResolvent_witness :
    (modelP * modelP = modelP ∧ modelA * modelP = 0 ∧ modelP * modelA = 0 ∧
      (modelA + modelP) * modelU = 1 ∧ modelU * (modelA + modelP) = 1) ∧
      IsGroupInverse modelA (modelU - modelP) := by
  have h : modelP * modelP = modelP ∧ modelA * modelP = 0 ∧ modelP * modelA = 0 ∧
      (modelA + modelP) * modelU = 1 ∧ modelU * (modelA + modelP) = 1 := by
    refine ⟨?_, ?_, ?_, ?_, ?_⟩ <;> ext i j <;> fin_cases i <;> fin_cases j <;>
      norm_num [modelA, modelP, modelU, Matrix.mul_apply, Fin.sum_univ_succ]
  exact ⟨h, (reducedResolvent h.1 h.2.1 h.2.2.1 h.2.2.2.1 h.2.2.2.2).1⟩

end GroupInverseReducedResolvent
```

```lean
#print axioms GroupInverseReducedResolvent.exists_groupInverse_iff
#print axioms GroupInverseReducedResolvent.shifted_inverse
#print axioms GroupInverseReducedResolvent.firstOrder_iff
#print axioms GroupInverseReducedResolvent.jordanBlock_no_groupInverse
```

```
'GroupInverseReducedResolvent.exists_groupInverse_iff' depends on axioms: [propext]
'GroupInverseReducedResolvent.shifted_inverse' depends on axioms: [propext]
'GroupInverseReducedResolvent.firstOrder_iff' depends on axioms: [propext]
'GroupInverseReducedResolvent.jordanBlock_no_groupInverse' depends on axioms: [propext, Classical.choice, Quot.sound]
```

## How the Lean statements map to the physics

The type `R` with `Ring R` is any ring with unit. For a finite orthonormal basis it can be taken as the ring of square matrices, with E standing for E times the identity. The structure `IsGroupInverse a b` holds the three defining equations as `inner`, `outer` and `comm`.

`exists_groupInverse_iff` says that some b with these properties exists exactly when the two factorisations do; x and y may differ. `groupInverse_unique` and `product_idempotent` supply the other two parts of the opening result. `symmetry_inherited` is the commutation result, in which `x` is the symmetry element and not the factor in a = a²x.

In `reducedResolvent`, the hypotheses `hP`, `haP` and `hPa` say that P is a projector and that H − E annihilates it from both sides. The hypotheses `h1` and `h2` say that u is a two-sided inverse of a + P. The conclusion contains both the group-inverse property and a(u − P) = 1 − P, which is what `firstOrder_iff` needs when S = u − P. That theorem is an equivalence, so it covers both existence and uniqueness of the correction, for every V. `shifted_inverse` is the passage back from a group inverse to an invertible shifted element.

The sign convention is that S inverts H − E, not E − H, which is why X = −SVP carries a minus sign. The projector is added with coefficient 1, meaning one unit of whatever energy scale the matrix H − E is expressed in.

The last theorem, `reducedResolvent_witness`, shows that the hypotheses are met by a non-symmetric example with rational entries. `modelA` has eigenvalues 0 and 2, `modelP` is the oblique projector onto the zero level, and `modelU` is the inverse of their sum. The group inverse `modelU - modelP` has rows (0, 1/4) and (0, 1/2).

## How the proofs follow the algebra

Most steps use `linear_combination (norm := noncomm_ring)`. The expression after it lists known equations, multiplied on the left or right by ring elements, whose sum should yield the goal. The normaliser then expands the products without exchanging factors. For example, `h.inner * b` in `product_idempotent` is the equation aba = a multiplied by b from the right.

In `exists_groupInverse_iff`, the intermediate facts `hxy`, `haxa`, `hab` and `hba` are the equations ya = ax, axa = a, ab = ax and ba = ax, with b written out as `y * a * x`. The proof of `groupInverse_unique` first establishes ab = ac under the name `e`, then runs a chain from b to c. In `symmetry_inherited`, `h1` and `h2` are the two expressions for exe, and `he` combines them.

The proof of `reducedResolvent` obtains Pu = P and uP = P as `hPu` and `huP`, then the two products with a as `hl` and `hr`. Both directions of `firstOrder_iff` are linear combinations that condense the chains given above. `eq_zero_of_sq_eq_zero` proves the square-zero statement, and `jordanBlock_no_groupInverse` applies it and compares the upper-right entry, where 1 would have to equal 0. The witness is checked entry by entry and then passed to `reducedResolvent`.

## Exact identities with a given projector

The theorems concern exact ring elements. They give no bound on rounding errors, on the residual of an iterative solver, or on the effect of an approximate E or P. They also say nothing about conditioning: a second eigenvalue close to E makes S large, although every identity still holds.

The projector P and the inverse u are inputs to `reducedResolvent`; neither is constructed from a spectrum. For a Hermitian matrix with eigenvalue E and its full orthogonal eigenprojector, both requirements are met. If P misses part of a degenerate level, H − E + P stays singular and the hypotheses fail.

An unbounded Hamiltonian on an infinite-dimensional space is not an element of the ring of bounded operators, and its domain would need separate treatment. The results apply directly to a finite Hamiltonian matrix in an orthonormal basis. In a non-orthogonal basis the identity in E times the identity is replaced by the overlap matrix, and the results apply once the basis has been orthonormalised. Any error made in reaching the finite matrix is a separate matter.
